import Mathlib

/-!
# Voltage and peak field at a hemispherical pore tip in n-type silicon

A pore tip in n-type silicon is modelled as an equipotential hemisphere of radius r with a radial field. The depleted shell between r and the depletion radius R has permittivity ε and uniform charge density qN (elementary charge q, donor density N). Beyond R the field vanishes. The variable of the theorems is x = R/r; physically x > 1.

Gauss's law gives the potential drop across the shell, V = (qNr²/(6ε))·(2x³ − 3x² + 1), and the peak field magnitude, reached at the tip surface, E_max = (qNr/ε)·(x³ − 1)/3. These expressions are taken as given. The ratio h = V/(E_max·r) compares the voltage with the product of peak field and tip radius. The theorems are algebraic identities for V and h as functions of x.
-/

open Real

namespace VoltageAndPeakFieldAtA

/-- For x > 0, the polynomial 2x³ − 3x² + 1, which is the voltage across the shell in units of qNr²/(6ε), equals (x − 1)²(2x + 1). -/
theorem tip_voltage_polynomial_factorization (x : ℝ) (hx : 0 < x) :
    2 * x ^ 3 - 3 * x ^ 2 + 1 = (x - 1) ^ 2 * (2 * x + 1) := by
  ring

/-- For x > 0 and nonzero peak field, the voltage in units of qNr²/ε divided by the peak field in units of qNr/ε, that is the ratio h, equals 1 − 3(x + 1)/(2(x² + x + 1)). -/
theorem scaled_voltage_over_scaled_peak_field (x : ℝ) (hx : 0 < x) (hne : (x ^ 3 - 1) / 3 ≠ 0) :
    (x - 1) ^ 2 * (2 * x + 1) / 6 / ((x ^ 3 - 1) / 3) = 1 - 3 * (x + 1) / (2 * (x ^ 2 + x + 1)) := by
  grind

/-- For x > 0 with x³ ≠ 1, the expression (x − 1)(2x + 1)/(2(x² + x + 1)) for the ratio h equals 1 − 3(x² − 1)/(2(x³ − 1)). -/
theorem voltage_field_ratio_equivalent_forms (x : ℝ) (hx : 0 < x) (hne : 2 * (x ^ 3 - 1) ≠ 0) :
    (x - 1) * (2 * x + 1) / (2 * (x ^ 2 + x + 1)) = 1 - 3 * (x ^ 2 - 1) / (2 * (x ^ 3 - 1)) := by
  grind

end VoltageAndPeakFieldAtA
